import Mathlib

/-!
# Clearing of chlorine from a mixed H/Cl surface layer by HCl desorption

Hydrogen and chlorine atoms adsorbed on a surface leave it only in pairs, as HCl, while nothing adsorbs and the temperature is constant. Coverages are numbers of atoms per surface site. The number of HCl molecules desorbing per site and unit time is k times the product of the two coverages, with a constant k > 0.

The time since the start of the purge is t, the chlorine coverage at that time is y, and its initial value is y0. The hydrogen coverage minus the chlorine coverage is d, which stays constant, so the hydrogen coverage is y + d. For a layer with equal coverages (d = 0), tf0 is the time at which the chlorine coverage has fallen from y0 to a target value f.
-/

open Real

namespace ClearingOfChlorineFromAMixed

/-- With hydrogen in excess, the chlorine coverage y = d·y0/((y0 + d)·exp(k·d·t) − y0) satisfies the rate law dy/dt = −k·y·(y + d). -/
theorem chlorine_coverage_satisfies_rate_law (k y0 d t y : ℝ) (hk : 0 < k) (hy0 : 0 < y0) (hd : 0 < d) (ht : 0 < t)
    (hne : (y0 + d) * exp (k * d * t) - y0 ≠ 0)
    (ey : y = d * y0 / ((y0 + d) * exp (k * d * t) - y0)) :
    deriv (fun t ↦ d * y0 / ((y0 + d) * exp (k * d * t) - y0)) t = (-k) * y * (y + d) := by
  subst ey
  have hder : HasDerivAt (fun t ↦ d * y0 / ((y0 + d) * exp (k * d * t) - y0)) _ t :=
    (hasDerivAt_const _ (d * y0)).fun_div ((((hasDerivAt_id' _).const_mul (k * d)).exp.const_mul (y0 + d)).sub_const y0) hne
  rw [hder.deriv]
  grind

/-- With hydrogen in excess, adding d to the closed form of the chlorine coverage gives the hydrogen coverage d·(y0 + d)·exp(k·d·t)/((y0 + d)·exp(k·d·t) − y0). -/
theorem hydrogen_coverage_from_chlorine_coverage (k y0 d t y : ℝ) (hk : 0 < k) (hy0 : 0 < y0) (hd : 0 < d) (ht : 0 < t)
    (hne : (y0 + d) * exp (k * d * t) - y0 ≠ 0)
    (ey : y = d * y0 / ((y0 + d) * exp (k * d * t) - y0)) :
    y + d = d * (y0 + d) * exp (k * d * t) / ((y0 + d) * exp (k * d * t) - y0) := by
  subst ey
  grind

/-- For equal hydrogen and chlorine coverages, lowering the target chlorine coverage from f to f/10 lengthens the purge by 9/(k·f). -/
theorem extra_purge_time_per_decade_equal_coverages (k y0 f tf0 : ℝ) (hk : 0 < k) (hy0 : 0 < y0) (hf : 0 < f)
    (etf0 : tf0 = (1 / f - 1 / y0) / k) :
    (1 / (f / 10) - 1 / y0) / k - tf0 = 9 / (k * f) := by
  subst etf0
  ring

end ClearingOfChlorineFromAMixed
